import Mathlib

/-!
# Occupancy of a DX centre with four off-centre sites

A Si donor in a zinc-blende alloy such as AlGaInP is either d⁺, on its lattice site with no bound electron, or DX⁻, on one of four off-centre sites with two bound electrons of paired spin. The donor is treated in the grand canonical ensemble at fixed temperature T. Energies are measured from the conduction band edge, and d⁺ has weight 1.

The variable m is E_F/kT, with E_F the Fermi level. The constant s is the sum of exp(−2E/kT) over the four sites, where E is the energy per electron of a pair on the site. Thus s·exp(2m) is the total weight of DX⁻, 1 + s·exp(2m) is the partition function of the donor, and their ratio s·exp(2m)/(1 + s·exp(2m)) is the probability of DX⁻.
-/

open Real

namespace OccupancyOfADxCentreWith

/-- The derivative of the logarithm of the donor's partition function with respect to m is twice the probability of DX⁻. -/
theorem deriv_log_partition_eq_two_mul_dx_probability (m s : ℝ) (hs : 0 < s) :
    deriv (fun m ↦ log (1 + s * exp (2 * m))) m = 2 * s * exp (2 * m) / (1 + s * exp (2 * m)) := by
  have hder : HasDerivAt (fun m ↦ log (1 + s * exp (2 * m))) _ m :=
    ((((hasDerivAt_id' _).const_mul 2).exp.const_mul s).const_add 1).log (by positivity)
  rw [hder.deriv]
  ring

/-- The derivative of the probability of DX⁻ with respect to m is twice the total weight of DX⁻ divided by the square of the partition function. -/
theorem deriv_dx_probability (m s : ℝ) (hs : 0 < s) :
    deriv (fun m ↦ s * exp (2 * m) / (1 + s * exp (2 * m))) m = 2 * s * exp (2 * m) / (1 + s * exp (2 * m)) ^ 2 := by
  have hder : HasDerivAt (fun m ↦ s * exp (2 * m) / (1 + s * exp (2 * m))) _ m :=
    (((hasDerivAt_id' _).const_mul 2).exp.const_mul s).fun_div ((((hasDerivAt_id' _).const_mul 2).exp.const_mul s).const_add 1) (by positivity)
  rw [hder.deriv]
  ring

end OccupancyOfADxCentreWith
